import Mathlib

/-!
# Interstitial supersaturation from phosphorus-interstitial pairs in silicon

Phosphorus diffuses into silicon as neutral pairs with self-interstitials, which return to the surface as free neutral defects. Pairing is in local equilibrium, the net interstitial flux is zero, and free interstitials have their equilibrium concentration at the surface.

Dp is the pair diffusivity, Kp the pairing equilibrium constant, Cx the concentration of substitutional phosphorus, nx the electron concentration, n0 the intrinsic carrier concentration, C0 the equilibrium concentration of free interstitials, and sx the supersaturation, the free interstitial concentration divided by C0.

The transport ratio is diffusivity times concentration of the pairs, divided by the same product for free interstitials. Its profile is taken as b·exp(−x), where x is the depth in units of the decay length, b the surface value and ge the value at x. The supersaturation is then (1 + b)/(1 + b·exp(−x)).
-/

open Real

namespace InterstitialSupersaturationFromPhosphorusInterstitialPairs

/-- The pair diffusivity times the mass-action pair concentration Kp·Cx·nx·C0·sx equals the intrinsic pair-mediated diffusivity Dp·Kp·n0·C0 times the phosphorus concentration, the electron ratio nx/n0 and the supersaturation. -/
theorem pair_transport_eq_intrinsic_diffusivity_form (Dp Kp Cx nx n0 C0 sx : ℝ) (hDp : 0 < Dp) (hKp : 0 < Kp) (hCx : 0 < Cx) (hnx : 0 < nx)
    (hn0 : 0 < n0) (hC0 : 0 < C0) (hsx : 0 < sx) :
    Dp * Kp * Cx * nx * C0 * sx = Dp * Kp * n0 * C0 * Cx * (nx / n0) * sx := by
  field_simp

/-- For the exponential profile, the depth derivative of the supersaturation times the transport ratio is the negative of the depth derivative of the supersaturation. The diffusive fluxes of pairs and free interstitials thus cancel. -/
theorem pair_gradient_eq_neg_free_interstitial_gradient (x b : ℝ) (hx : 0 < x) (hb : 0 < b) :
    deriv (fun x ↦ (1 + b) / (1 + b * exp (-x)) * (b * exp (-x))) x = -deriv (fun x ↦ (1 + b) / (1 + b * exp (-x))) x := by
  have hder1 : HasDerivAt (fun x ↦ (1 + b) / (1 + b * exp (-x)) * (b * exp (-x))) _ x :=
    ((hasDerivAt_const _ (1 + b)).fun_div (((hasDerivAt_id' _).fun_neg.exp.const_mul b).const_add 1) (by positivity)).fun_mul ((hasDerivAt_id' _).fun_neg.exp.const_mul b)
  have hder2 : HasDerivAt (fun x ↦ (1 + b) / (1 + b * exp (-x))) _ x :=
    (hasDerivAt_const _ (1 + b)).fun_div (((hasDerivAt_id' _).fun_neg.exp.const_mul b).const_add 1) (by positivity)
  rw [hder1.deriv, hder2.deriv]
  field_simp
  ring

/-- For the exponential profile, the depth derivative of the supersaturation times the transport ratio equals the depth derivative of the transport ratio alone, multiplied by (1 + b)/(1 + ge)². -/
theorem pair_gradient_eq_scaled_transport_ratio_gradient (x b ge : ℝ) (hx : 0 < x) (hb : 0 < b) (ege : ge = b * exp (-x)) :
    deriv (fun x ↦ (1 + b) / (1 + b * exp (-x)) * (b * exp (-x))) x = (1 + b) * deriv (fun x ↦ b * exp (-x)) x / (1 + ge) ^ 2 := by
  subst ege
  have hder1 : HasDerivAt (fun x ↦ (1 + b) / (1 + b * exp (-x)) * (b * exp (-x))) _ x :=
    ((hasDerivAt_const _ (1 + b)).fun_div (((hasDerivAt_id' _).fun_neg.exp.const_mul b).const_add 1) (by positivity)).fun_mul ((hasDerivAt_id' _).fun_neg.exp.const_mul b)
  have hder2 : HasDerivAt (fun x ↦ b * exp (-x)) _ x :=
    (hasDerivAt_id' _).fun_neg.exp.const_mul b
  rw [hder1.deriv, hder2.deriv]
  field_simp
  ring

end InterstitialSupersaturationFromPhosphorusInterstitialPairs
